import Mathlib

/-!
# Parabolic grain growth driven by boundary curvature

In a fully dense, single-phase polycrystal, grain boundaries move towards their centres of curvature at a speed equal to mobility times boundary energy times curvature (the sum of the two inverse principal radii). Mobility and energy are uniform and constant, tensions balance at the triple lines, and the structure stays statistically self-similar.

For a small boundary patch, r1 and r2 are the principal radii at time zero and v is its speed towards the centres of curvature. For the whole structure, t is time, r0 the mean grain radius at time zero and Rt the mean grain radius at time t, given by the parabolic law Rt² = r0² + 2·al·K·t. K is mobility times boundary energy. The constant al is the mean square curvature, averaged over boundary area, times the squared mean radius; s is the boundary area per volume times the mean radius.
-/

open Real

namespace ParabolicGrainGrowthDrivenByBoundary

/-- When both principal radii of a boundary patch shrink at speed v, the ratio of its area to its initial area changes at time zero at a rate of minus the curvature times v. -/
theorem patch_area_ratio_initial_rate (r1 r2 v : ℝ) (hr1 : 0 < r1) (hr2 : 0 < r2) (hv : 0 < v) :
    deriv (fun t ↦ (r1 - v * t) * (r2 - v * t) / (r1 * r2)) 0 = (-(1 / r1 + 1 / r2)) * v := by
  have hder : HasDerivAt (fun t ↦ (r1 - v * t) * (r2 - v * t) / (r1 * r2)) _ 0 :=
    ((((hasDerivAt_id' _).const_mul v).const_sub r1).fun_mul (((hasDerivAt_id' _).const_mul v).const_sub r2)).div_const (r1 * r2)
  rw [hder.deriv]
  field_simp
  ring

/-- A mean grain radius that follows the parabolic law grows at the rate al·K divided by its current value. -/
theorem parabolic_law_mean_radius_growth_rate (t r0 K al Rt : ℝ) (ht : 0 < t) (hr0 : 0 < r0) (hK : 0 < K) (hal : 0 < al)
    (eRt : Rt = √(r0 ^ 2 + 2 * al * K * t)) :
    deriv (fun t ↦ √(r0 ^ 2 + 2 * al * K * t)) t = al * K / Rt := by
  subst eRt
  have hder : HasDerivAt (fun t ↦ √(r0 ^ 2 + 2 * al * K * t)) _ t :=
    (((hasDerivAt_id' _).const_mul (2 * al * K)).const_add (r0 ^ 2)).sqrt (by positivity)
  rw [hder.deriv]
  ring

/-- With the mean radius following the parabolic law, the boundary area per volume s/Rt changes at a rate of minus K times the mean square curvature al/Rt² times that area per volume. -/
theorem parabolic_law_boundary_area_decay_rate (t r0 s K al Rt : ℝ) (ht : 0 < t) (hr0 : 0 < r0) (hs : 0 < s) (hK : 0 < K) (hal : 0 < al)
    (eRt : Rt = √(r0 ^ 2 + 2 * al * K * t)) :
    deriv (fun t ↦ s / √(r0 ^ 2 + 2 * al * K * t)) t = (-K) * (al / Rt ^ 2) * (s / Rt) := by
  subst eRt
  have hder : HasDerivAt (fun t ↦ s / √(r0 ^ 2 + 2 * al * K * t)) _ t :=
    (hasDerivAt_const _ s).fun_div ((((hasDerivAt_id' _).const_mul (2 * al * K)).const_add (r0 ^ 2)).sqrt (by positivity)) (by positivity)
  rw [hder.deriv]
  ring

/-- For the parabolic law, the slope of the logarithm of the mean radius against the logarithm of time is half of one minus the squared ratio of initial to current mean radius. -/
theorem parabolic_law_log_log_slope (t r0 K al Rt : ℝ) (ht : 0 < t) (hr0 : 0 < r0) (hK : 0 < K) (hal : 0 < al)
    (eRt : Rt = √(r0 ^ 2 + 2 * al * K * t)) :
    t * deriv (fun t ↦ log (√(r0 ^ 2 + 2 * al * K * t))) t = (1 - r0 ^ 2 / Rt ^ 2) / 2 := by
  subst eRt
  have hder : HasDerivAt (fun t ↦ log (√(r0 ^ 2 + 2 * al * K * t))) _ t :=
    ((((hasDerivAt_id' _).const_mul (2 * al * K)).const_add (r0 ^ 2)).sqrt (by positivity)).log (by positivity)
  rw [hder.deriv]
  field_simp
  rw [Real.sq_sqrt (by positivity)]
  ring

end ParabolicGrainGrowthDrivenByBoundary
